import Mathlib

/-!
# Conical heat flow beneath a round pad and an upper bound on the spreading resistance

A round pad of radius a delivers a steady heat flow P, spread uniformly over the pad, into a slab of uniform conductivity k that is unbounded sideways and has an isothermal back face. A trial heat flux fills a cone that widens with depth. Here r is the distance from the axis, z the depth below the heated face, and tau the tangent of the cone's half-angle, so the cone has radius a + tau·z. The flux has the downward component P/(π(a + tau·z)²) and the radial component P·tau·r/(π(a + tau·z)³).

Its dissipation gives an upper bound on the thermal resistance, defined with the mean pad temperature. For a slab of thickness d and s = d/a, this bound is d/(πka²) times the factor (1 + τ²/2)/(1 + sτ), where τ is the cone's slope (tau above). The slope that minimises the factor is taus.
-/

open Real

namespace ConicalHeatFlowBeneathARound

/-- The trial heat flux in the cone, with its radial and downward components, has zero divergence at every point with positive r and z. -/
theorem divergence_of_conical_heat_flux_eq_zero (r z a tau P : ℝ) (hr : 0 < r) (hz : 0 < z) (ha : 0 < a) (htau : 0 < tau) (hP : 0 < P) :
    deriv (fun r ↦ r * (P * tau * r / (π * (a + tau * z) ^ 3))) r / r + deriv (fun z ↦ P / (π * (a + tau * z) ^ 2)) z = 0 := by
  have hder1 : HasDerivAt (fun r ↦ r * (P * tau * r / (π * (a + tau * z) ^ 3))) _ r :=
    (hasDerivAt_id' _).fun_mul (((hasDerivAt_id' _).const_mul (P * tau)).div_const (π * (a + tau * z) ^ 3))
  have hder2 : HasDerivAt (fun z ↦ P / (π * (a + tau * z) ^ 2)) _ z :=
    (hasDerivAt_const _ P).fun_div (((((hasDerivAt_id' _).const_mul tau).const_add a).fun_pow 2).const_mul π) (by positivity)
  rw [hder1.deriv, hder2.deriv]
  field_simp
  ring

/-- At the slope taus = (√(1 + 2s²) − 1)/s, the factor (1 + taus²/2)/(1 + s·taus) in the resistance bound equals taus/s. -/
theorem resistance_bound_factor_at_best_slope (s taus : ℝ) (hs : 0 < s) (hne : 1 + s * taus ≠ 0)
    (etaus : taus = (√(1 + 2 * s ^ 2) - 1) / s) :
    (1 + taus ^ 2 / 2) / (1 + s * taus) = taus / s := by
  subst etaus
  grind

end ConicalHeatFlowBeneathARound
